import Mathlib

/-!
# Sodium distribution between an oxide and a phosphosilicate glass

A fixed amount of sodium equilibrates at temperature T between an oxide of thickness d₁ and a phosphosilicate glass of thickness d₂ on top of it. Layer i (1 oxide, 2 glass) has nᵢ equivalent sites per unit volume. Each site holds at most one sodium atom, and filling it together with the local compensating charge costs the free energy gᵢ, independent of the other sites.

The filled fractions of the sites are t in the oxide and t2 in the glass, and kk = exp((g₁ − g₂)/(k_B T)). In the dilute limit, the ratio of the sodium concentration in the glass to that in the oxide is m = (n₂/n₁)·kk. With av = m·d₂/d₁, the fraction of the sodium that stays in the oxide is then 1/(1 + av).
-/

open Real

namespace SodiumDistributionBetweenAnOxideAnd

/-- If the filled fraction of the glass sites is t2 = kk·t/(1 + (kk − 1)·t), then the ratio of filled to empty sites in the glass is kk times that in the oxide. -/
theorem glass_filled_to_empty_ratio_eq_kk_mul_oxide_ratio (t kk t2 : ℝ) (ht : 0 < t) (hkk : 0 < kk) (hne : 1 + (kk - 1) * t ≠ 0)
    (hne1 : 1 - t2 ≠ 0) (hne2 : 1 - t ≠ 0) (et2 : t2 = kk * t / (1 + (kk - 1) * t)) :
    t2 / (1 - t2) = kk * t / (1 - t) := by
  subst et2
  grind

/-- The derivative of the logarithm of the dilute oxide fraction 1/(1 + av) with respect to av, multiplied by av, equals −av/(1 + av). -/
theorem log_sensitivity_of_dilute_oxide_fraction (av : ℝ) (hav : 0 < av) :
    av * deriv (fun av ↦ log (1 / (1 + av))) av = (-av) / (1 + av) := by
  have hder : HasDerivAt (fun av ↦ log (1 / (1 + av))) _ av :=
    ((hasDerivAt_const _ 1).fun_div ((hasDerivAt_id' _).const_add 1) (by positivity)).log (by positivity)
  rw [hder.deriv]
  field_simp
  ring

end SodiumDistributionBetweenAnOxideAnd
